import Mathlib

/-!
# Speciation of an acid copper sulfate bath

A plating bath at equilibrium contains sulfuric acid (first dissociation complete) and copper sulfate at formal concentrations aa and cc. The model's only solutes are H⁺, HSO₄⁻, free SO₄²⁻, free Cu²⁺ and the neutral pair CuSO₄, at concentrations h, bb, ss, c and pp. They obey the proton, copper and sulfate balances h+bb = 2·aa, c+pp = cc and ss+bb+pp = aa+cc. The concentration quotients for bisulfate dissociation and pair association are k2 = h·ss/bb and kp = pp/(c·ss).

A solute of charge number z is assumed to have activity coefficient exp(−z²φ), with φ depending on the ionic strength. The shift uu is φ minus its value at the nominal ionic strength 3·aa+4·cc of complete dissociation. Where uu appears, k2 and kp are the quotients at uu = 0, and mass action makes the actual quotients k2·exp(4·uu) and kp·exp(−8·uu).
-/

open Real

namespace SpeciationOfAnAcidCopperSulfate

/-- With h, c and ss eliminated through the three balances, the positive charge h + 2·c equals the negative charge bb + 2·ss. -/
theorem balances_imply_electroneutrality (aa cc bb pp : ℝ) (haa : 0 < aa) (hcc : 0 < cc) (hbb : 0 < bb) (hpp : 0 < pp) :
    2 * aa - bb + 2 * (cc - pp) = bb + 2 * (aa + cc - bb - pp) := by
  ring

/-- The proton concentration h = 2·aa·k2/(k2 + ss) and the bisulfate concentration bb = 2·aa·ss/(k2 + ss) add up to 2·aa. -/
theorem acid_species_satisfy_proton_balance (ss aa k2 : ℝ) (hss : 0 < ss) (haa : 0 < aa) (hk2 : 0 < k2) :
    2 * aa * k2 / (k2 + ss) + 2 * aa * ss / (k2 + ss) = 2 * aa := by
  field_simp

/-- For h = 2·aa·k2/(k2 + ss) and bb = 2·aa·ss/(k2 + ss), the dissociation quotient h·ss/bb equals k2. -/
theorem acid_species_reproduce_dissociation_quotient (ss aa k2 : ℝ) (hss : 0 < ss) (haa : 0 < aa) (hk2 : 0 < k2) :
    2 * aa * k2 / (k2 + ss) * ss / (2 * aa * ss / (k2 + ss)) = k2 := by
  field_simp

/-- The pair concentration pp = cc·kp·ss/(1 + kp·ss) and the free copper concentration c = cc/(1 + kp·ss) add up to the total copper cc. -/
theorem copper_species_satisfy_copper_balance (ss cc kp : ℝ) (hss : 0 < ss) (hcc : 0 < cc) (hkp : 0 < kp) :
    cc * kp * ss / (1 + kp * ss) + cc / (1 + kp * ss) = cc := by
  field_simp
  ring

/-- For pp = cc·kp·ss/(1 + kp·ss) and c = cc/(1 + kp·ss), the association quotient pp/(c·ss) equals kp. -/
theorem copper_species_reproduce_association_quotient (ss cc kp : ℝ) (hss : 0 < ss) (hcc : 0 < cc) (hkp : 0 < kp) :
    cc * kp * ss / (1 + kp * ss) / (cc / (1 + kp * ss) * ss) = kp := by
  field_simp

/-- At fixed quotients, the total sulfate ss + bb + pp, written as a function of the free sulfate ss, has derivative 1 + 2·aa·k2/(k2 + ss)² + cc·kp/(1 + kp·ss)². -/
theorem total_sulfate_deriv_wrt_free_sulfate (ss aa cc k2 kp : ℝ) (hss : 0 < ss) (haa : 0 < aa) (hcc : 0 < cc) (hk2 : 0 < k2)
    (hkp : 0 < kp) :
    deriv (fun ss ↦ ss + 2 * aa * ss / (k2 + ss) + cc * kp * ss / (1 + kp * ss)) ss = 1 + 2 * aa * k2 / (k2 + ss) ^ 2 + cc * kp / (1 + kp * ss) ^ 2 := by
  have hder : HasDerivAt (fun ss ↦ ss + 2 * aa * ss / (k2 + ss) + cc * kp * ss / (1 + kp * ss)) _ ss :=
    ((hasDerivAt_id' _).fun_add (((hasDerivAt_id' _).const_mul (2 * aa)).fun_div ((hasDerivAt_id' _).const_add k2) (by positivity))).fun_add (((hasDerivAt_id' _).const_mul (cc * kp)).fun_div (((hasDerivAt_id' _).const_mul kp).const_add 1) (by positivity))
  rw [hder.deriv]
  ring

/-- With h, c and ss eliminated through the balances, the ionic strength (h + bb + 4·c + 4·ss)/2 equals the nominal value 3·aa + 4·cc minus 2·bb + 4·pp. -/
theorem ionic_strength_eq_nominal_minus_association (aa cc bb pp : ℝ) (haa : 0 < aa) (hcc : 0 < cc) (hbb : 0 < bb) (hpp : 0 < pp) :
    (2 * aa - bb + bb + 4 * (cc - pp) + 4 * (aa + cc - bb - pp)) / 2 = 3 * aa + 4 * cc - 2 * bb - 4 * pp := by
  ring

/-- With c and ss eliminated through the balances, the two expressions aa + 2·(c + ss) and 3·aa + 4·cc − 2·bb − 4·pp for the ionic strength are equal. -/
theorem ionic_strength_forms_agree (aa cc bb pp : ℝ) (haa : 0 < aa) (hcc : 0 < cc) (hbb : 0 < bb) (hpp : 0 < pp) :
    aa + 2 * (cc - pp + (aa + cc - bb - pp)) = 3 * aa + 4 * cc - 2 * bb - 4 * pp := by
  ring

/-- At fixed k2, with bb and h written as functions of the free sulfate ss, ss times the derivative of bb with respect to ss equals bb·h/(2·aa). -/
theorem bisulfate_response_to_free_sulfate (ss aa k2 : ℝ) (hss : 0 < ss) (haa : 0 < aa) (hk2 : 0 < k2) :
    ss * deriv (fun ss ↦ 2 * aa * ss / (k2 + ss)) ss = 2 * aa * ss / (k2 + ss) * (2 * aa * k2 / (k2 + ss)) / (2 * aa) := by
  have hder : HasDerivAt (fun ss ↦ 2 * aa * ss / (k2 + ss)) _ ss :=
    ((hasDerivAt_id' _).const_mul (2 * aa)).fun_div ((hasDerivAt_id' _).const_add k2) (by positivity)
  rw [hder.deriv]
  field_simp
  ring

/-- At fixed kp, with pp and c written as functions of the free sulfate ss, ss times the derivative of pp with respect to ss equals pp·c/cc. -/
theorem pair_response_to_free_sulfate (ss cc kp : ℝ) (hss : 0 < ss) (hcc : 0 < cc) (hkp : 0 < kp) :
    ss * deriv (fun ss ↦ cc * kp * ss / (1 + kp * ss)) ss = cc * kp * ss / (1 + kp * ss) * (cc / (1 + kp * ss)) / cc := by
  have hder : HasDerivAt (fun ss ↦ cc * kp * ss / (1 + kp * ss)) _ ss :=
    ((hasDerivAt_id' _).const_mul (cc * kp)).fun_div (((hasDerivAt_id' _).const_mul kp).const_add 1) (by positivity)
  rw [hder.deriv]
  field_simp
  ring

/-- At fixed free sulfate, the derivative of the bisulfate concentration with respect to uu is −4·bb·h/(2·aa), where bb and h are evaluated with the dissociation quotient k2·exp(4·uu). -/
theorem bisulfate_response_to_shift_at_fixed_free_sulfate (ss aa k2 uu : ℝ) (hss : 0 < ss) (haa : 0 < aa) (hk2 : 0 < k2) :
    deriv (fun uu ↦ 2 * aa * ss / (k2 * exp (4 * uu) + ss)) uu = (-4) * (2 * aa * ss / (k2 * exp (4 * uu) + ss)) * (2 * aa * k2 * exp (4 * uu) / (k2 * exp (4 * uu) + ss)) / (2 * aa) := by
  have hder : HasDerivAt (fun uu ↦ 2 * aa * ss / (k2 * exp (4 * uu) + ss)) _ uu :=
    (hasDerivAt_const _ (2 * aa * ss)).fun_div ((((hasDerivAt_id' _).const_mul 4).exp.const_mul k2).add_const ss) (by positivity)
  rw [hder.deriv]
  field_simp
  ring

/-- At fixed free sulfate, the derivative of the pair concentration with respect to uu is −8·pp·c/cc, where pp and c are evaluated with the association quotient kp·exp(−8·uu). -/
theorem pair_response_to_shift_at_fixed_free_sulfate (ss cc kp uu : ℝ) (hss : 0 < ss) (hcc : 0 < cc) (hkp : 0 < kp) :
    deriv (fun uu ↦ cc * kp * exp ((-8) * uu) * ss / (1 + kp * exp ((-8) * uu) * ss)) uu = (-8) * (cc * kp * exp ((-8) * uu) * ss / (1 + kp * exp ((-8) * uu) * ss)) * (cc / (1 + kp * exp ((-8) * uu) * ss)) / cc := by
  have hder : HasDerivAt (fun uu ↦ cc * kp * exp ((-8) * uu) * ss / (1 + kp * exp ((-8) * uu) * ss)) _ uu :=
    ((((hasDerivAt_id' _).const_mul (-8)).exp.const_mul (cc * kp)).mul_const ss).fun_div (((((hasDerivAt_id' _).const_mul (-8)).exp.const_mul kp).mul_const ss).const_add 1) (by positivity)
  rw [hder.deriv]
  field_simp
  ring

end SpeciationOfAnAcidCopperSulfate
